import Mathlib

/-!
# Two capacitively coupled singlet-triplet qubits

Two double quantum dots, a and b, hold two electrons each. In each pair the singlets (1,1) and (0,2) have energies 0 and −ε and are coupled by a real matrix element t. Without coupling between the pairs, the singlet energies are −ja and ka for pair a, and −jb and kb for pair b, with ja, jb, ka, kb > 0. Thus ε = ja − ka and t² = ja·ka for pair a, and likewise for b. The variable y is the total energy E, and H is the Hamiltonian of the two pairs, both in singlet states.

In `joint_charge_probabilities_factorize` alone, the letters have another meaning: ja and jb are the probabilities of (0,2) in the logical singlet of each pair, and ka and kb those in the triplet.
-/

open Real

namespace TwoCapacitivelyCoupledSingletTripletQubits

/-- The derivative with respect to energy of the uncoupled pairs' secular polynomial, taken at the lowest energy −(ja + jb), is minus the product of the two singlet splittings ja + ka and jb + kb and their sum. -/
theorem deriv_uncoupled_secular_polynomial_at_lowest_energy (ja jb ka kb : ℝ) (hja : 0 < ja) (hjb : 0 < jb) (hka : 0 < ka) (hkb : 0 < kb) :
    deriv (fun y ↦ (y + ja + jb) * (y + ja - kb) * (y - ka + jb) * (y - ka - kb)) (-(ja + jb)) = (-(ja + ka)) * (jb + kb) * (ja + ka + jb + kb) := by
  have hder : HasDerivAt (fun y ↦ (y + ja + jb) * (y + ja - kb) * (y - ka + jb) * (y - ka - kb)) _ (-(ja + jb)) :=
    (((((hasDerivAt_id' _).add_const ja).add_const jb).fun_mul (((hasDerivAt_id' _).add_const ja).sub_const kb)).fun_mul (((hasDerivAt_id' _).sub_const ka).add_const jb)).fun_mul (((hasDerivAt_id' _).sub_const ka).sub_const kb)
  rw [hder.deriv]
  ring

/-- At the lowest uncoupled energy E = −(ja + jb), the minor of E − H left by deleting the row and column of the state with both pairs in (0,2) equals −ja·jb times the sum of the two singlet splittings. -/
theorem doubly_transferred_minor_at_lowest_energy (ja jb ka kb : ℝ) (hja : 0 < ja) (hjb : 0 < jb) (hka : 0 < ka) (hkb : 0 < kb) :
    (-(ja + jb)) * ((-(ja + jb)) + ja - ka) * ((-(ja + jb)) + jb - kb) - jb * kb * ((-(ja + jb)) + ja - ka) - ja * ka * ((-(ja + jb)) + jb - kb) = (-ja) * jb * (ja + ka + jb + kb) := by
  ring

/-- The products of the two pairs' (0,2) probabilities, combined over the logical states as SS − ST − TS + TT, equal the product of the singlet-triplet probability differences of the two pairs. -/
theorem joint_charge_probabilities_factorize (ja jb ka kb : ℝ) (hja : 0 < ja) (hjb : 0 < jb) (hka : 0 < ka) (hkb : 0 < kb) :
    ja * jb - ja * kb - ka * jb + ka * kb = (ja - ka) * (jb - kb) := by
  ring

end TwoCapacitivelyCoupledSingletTripletQubits
